import Mathlib

/-!
# Infrared absorbance of etched nanoparticles with a spread of radii

Spherical nanoparticles, much smaller than the infrared wavelength, are etched in cycles. They absorb weakly and independently, scattering is neglected, and their permittivity depends on neither size nor etching. The absorbance at a fixed wavenumber is then proportional to the mean cube of the radius. Every particle loses the same radial thickness and none disappears. The initial radii are distributed symmetrically about their mean.

The symbol q is the mean radius after etching divided by the initial mean radius. The symbol v is the variance of the initial radii divided by the square of their mean, that is, the square of the relative spread. Under these premises the absorbance after etching, divided by the initial absorbance, is (q³ + 3qv)/(1 + 3v). For spheres of equal size it is q³.
-/

open Real

namespace InfraredAbsorbanceOfEtchedNanoparticlesWith

/-- The absorbance ratio for a spread of radii equals the equal-sphere value q³ plus the correction 3vq(1 − q²)/(1 + 3v). -/
theorem absorbance_ratio_eq_equal_sphere_value_add_correction (q v : ℝ) (hq : 0 < q) (hv : 0 < v) :
    (q ^ 3 + 3 * q * v) / (1 + 3 * v) = q ^ 3 + 3 * v * q * (1 - q ^ 2) / (1 + 3 * v) := by
  field_simp
  ring

/-- The derivative of the absorbance ratio with respect to the squared relative spread v, at fixed q and taken at v = 0, is 3q(1 − q²). -/
theorem deriv_absorbance_ratio_at_zero_spread (q : ℝ) (hq : 0 < q) :
    deriv (fun v ↦ (q ^ 3 + 3 * q * v) / (1 + 3 * v)) 0 = 3 * q * (1 - q ^ 2) := by
  have hder : HasDerivAt (fun v ↦ (q ^ 3 + 3 * q * v) / (1 + 3 * v)) _ 0 :=
    (((hasDerivAt_id' _).const_mul (3 * q)).const_add (q ^ 3)).fun_div (((hasDerivAt_id' _).const_mul 3).const_add 1) (by positivity)
  rw [hder.deriv]
  ring

end InfraredAbsorbanceOfEtchedNanoparticlesWith
